import Mathlib

/-!
# Ponderomotive energy: identities for the second-order level shift and the quiver motion

A nonrelativistic electron of charge −q (q > 0) and mass `mass`, in an ion's potential V, feels a laser field E0·cos(w·t) along z (dipole approximation), with amplitude E0, angular frequency w and time t. hb is ħ.

For a transition to a higher level, wk > 0 is the angular frequency, zz > 0 the modulus of the matrix element of z, and f = 2·mass·wk·zz²/hb the oscillator strength. The moduli of the matrix elements of the momentum p_z and the force −∂V/∂z are taken as mass·wk·zz and mass·wk²·zz, as commutators give. The second-order expression for the level shift is a premise.

The vector potential is Av = −E0·sin(w·t)/w. A free electron's quiver displacement is xi0·cos(w·t), with amplitude xi0 = q·E0/(mass·w²). Us = q²·E0²/(4·mass·w²) is the ponderomotive energy.
-/

open Real

namespace PonderomotiveEnergyIdentitiesForTheSecond

/-- Off resonance, one transition's contribution to the second-order level shift, −q²·E0²·zz²/(4·hb) times [1/(wk − w) + 1/(wk + w)], equals −E0²/4 times its contribution (q²/mass)·f/(wk² − w²) to the dynamic polarizability. -/
theorem second_order_shift_term_in_oscillator_strength_form (q E0 w wk mass hb zz : ℝ) (hq : 0 < q) (hE0 : 0 < E0) (hw : 0 < w) (hwk : 0 < wk)
    (hmass : 0 < mass) (hhb : 0 < hb) (hzz : 0 < zz) (hne : wk - w ≠ 0)
    (hne1 : wk ^ 2 - w ^ 2 ≠ 0) :
    (-q ^ 2) * E0 ^ 2 / (4 * hb) * zz ^ 2 * (1 / (wk - w) + 1 / (wk + w)) = (-E0 ^ 2) / 4 * q ^ 2 / mass * (2 * mass * wk * zz ^ 2 / hb) / (wk ^ 2 - w ^ 2) := by
  field_simp
  ring

/-- Off resonance, the factor 1/(wk² − w²) in the polarizability equals the free-electron value −1/w² multiplied by 1 + wk²/(w² − wk²). -/
theorem polarizability_factor_splits_into_free_electron_term_and_correction (w wk : ℝ) (hw : 0 < w) (hwk : 0 < wk) (hne : wk ^ 2 - w ^ 2 ≠ 0)
    (hne1 : w ^ 2 - wk ^ 2 ≠ 0) :
    1 / (wk ^ 2 - w ^ 2) = (-(1 + wk ^ 2 / (w ^ 2 - wk ^ 2))) / w ^ 2 := by
  field_simp
  ring

/-- The product f·wk² equals 2/(mass·hb) times the product of the moduli of the momentum and force matrix elements, mass·wk·zz and mass·wk²·zz. -/
theorem oscillator_strength_times_frequency_sq_via_momentum_and_force (wk mass hb zz : ℝ) (hwk : 0 < wk) (hmass : 0 < mass) (hhb : 0 < hb) (hzz : 0 < zz) :
    2 * mass * wk * zz ^ 2 / hb * wk ^ 2 = 2 / (mass * hb) * (mass * wk * zz) * (mass * wk ^ 2 * zz) := by
  field_simp

/-- The product f·wk² equals twice the squared modulus of the force matrix element, divided by mass·hb·wk. -/
theorem oscillator_strength_times_frequency_sq_via_force_sq (wk mass hb zz : ℝ) (hwk : 0 < wk) (hmass : 0 < mass) (hhb : 0 < hb) (hzz : 0 < zz) :
    2 * mass * wk * zz ^ 2 / hb * wk ^ 2 = 2 * (mass * wk ^ 2 * zz) ^ 2 / (mass * hb * wk) := by
  field_simp

/-- Minus the time derivative of the vector potential −E0·sin(w·t)/w is the electric field E0·cos(w·t). -/
theorem neg_time_derivative_of_vector_potential_eq_electric_field (t E0 w : ℝ) (hE0 : 0 < E0) (hw : 0 < w) :
    -deriv (fun t ↦ (-E0) * sin (w * t) / w) t = E0 * cos (w * t) := by
  have hder : HasDerivAt (fun t ↦ (-E0) * sin (w * t) / w) _ t :=
    (((hasDerivAt_id' _).const_mul w).sin.const_mul (-E0)).div_const w
  rw [hder.deriv]
  field_simp

/-- The mass times the time derivative of the quiver displacement equals q·Av, the magnitude of the electron's charge times the vector potential. -/
theorem quiver_momentum_eq_charge_magnitude_times_vector_potential (t q E0 w mass Av : ℝ) (hq : 0 < q) (hE0 : 0 < E0) (hw : 0 < w) (hmass : 0 < mass)
    (eAv : Av = (-E0) * sin (w * t) / w) :
    mass * deriv (fun t ↦ q * E0 / (mass * w ^ 2) * cos (w * t)) t = q * Av := by
  subst eAv
  have hder : HasDerivAt (fun t ↦ q * E0 / (mass * w ^ 2) * cos (w * t)) _ t :=
    ((hasDerivAt_id' _).const_mul w).cos.const_mul (q * E0 / (mass * w ^ 2))
  rw [hder.deriv]
  field_simp

end PonderomotiveEnergyIdentitiesForTheSecond
